import Mathlib

/-!
# Regrown silicon under an aluminium film: liquidus parameters and their sensitivities

An aluminium film on silicon is heated to a peak temperature, forming a uniform silicon-saturated melt, then cooled to the eutectic temperature. No aluminium leaves the melt, which follows a linear liquidus. Rejected silicon regrows as a flat layer, to which the eutectic adds nothing.

f is the melt's silicon weight fraction, equal to F_p at the peak and F_e at the eutectic. l is the aluminium mass per area divided by the density of silicon, w the regrown thickness, b the melt front's depth below the original surface at the peak, q the peak temperature minus the eutectic temperature, z the liquidus slope (F_p−F_e)/q, and u = 1−F_e.

The model gives b = l·F_p/(1−F_p) and w = b−l·F_e/(1−F_e), hence F_p = b/(l+b) and F_e = (b−w)/(l+b−w). Derivatives hold the other variables among l, w, b, q fixed.
-/

open Real

namespace RegrownSiliconUnderAnAluminiumFilm

/-- The melt's silicon-to-aluminium mass ratio f/(1−f) has derivative 1/(1−f)² with respect to the silicon weight fraction f. -/
theorem deriv_silicon_to_aluminium_mass_ratio (f : ℝ) (hf : 0 < f) (hne : 1 - f ≠ 0) (hne1 : (1 - f) ^ 2 ≠ 0) :
    deriv (fun f ↦ f / (1 - f)) f = 1 / (1 - f) ^ 2 := by
  have hder : HasDerivAt (fun f ↦ f / (1 - f)) _ f :=
    (hasDerivAt_id' _).fun_div ((hasDerivAt_id' _).const_sub 1) hne
  rw [hder.deriv]
  ring

/-- With F_p = b/(l+b) and F_e = (b−w)/(l+b−w), the liquidus slope (F_p−F_e)/q equals l·w/(q(l+b)(l+b−w)). -/
theorem liquidus_slope_from_thickness_and_depth (l w q b : ℝ) (hl : 0 < l) (hw : 0 < w) (hq : 0 < q) (hb : 0 < b) (hne : l + b - w ≠ 0)
    (hne1 : q * (l + b) * (l + b - w) ≠ 0) :
    (b / (l + b) - (b - w) / (l + b - w)) / q = l * w / (q * (l + b) * (l + b - w)) := by
  field_simp
  ring

/-- The derivative of the inferred eutectic fraction F_e with respect to the melt depth b is (1−F_e)²/l. -/
theorem deriv_eutectic_fraction_wrt_melt_depth (l w b : ℝ) (hl : 0 < l) (hw : 0 < w) (hb : 0 < b) (hne : l + b - w ≠ 0) :
    deriv (fun b ↦ (b - w) / (l + b - w)) b = (1 - (b - w) / (l + b - w)) ^ 2 / l := by
  have hder : HasDerivAt (fun b ↦ (b - w) / (l + b - w)) _ b :=
    ((hasDerivAt_id' _).sub_const w).fun_div (((hasDerivAt_id' _).const_add l).sub_const w) hne
  rw [hder.deriv]
  field_simp
  ring

/-- The derivative of the inferred eutectic fraction F_e with respect to the regrown thickness w is −(1−F_e)²/l. -/
theorem deriv_eutectic_fraction_wrt_regrown_thickness (l w b : ℝ) (hl : 0 < l) (hw : 0 < w) (hb : 0 < b) (hne : l + b - w ≠ 0) :
    deriv (fun w ↦ (b - w) / (l + b - w)) w = (-(1 - (b - w) / (l + b - w)) ^ 2) / l := by
  have hder : HasDerivAt (fun w ↦ (b - w) / (l + b - w)) _ w :=
    ((hasDerivAt_id' _).const_sub b).fun_div ((hasDerivAt_id' _).const_sub (l + b)) hne
  rw [hder.deriv]
  field_simp
  ring

/-- For the length l, which is proportional to the film's mass per area, l times the derivative of the inferred eutectic fraction F_e with respect to l is −F_e(1−F_e). -/
theorem eutectic_fraction_sensitivity_to_relative_film_mass (l w b : ℝ) (hl : 0 < l) (hw : 0 < w) (hb : 0 < b) (hne : l + b - w ≠ 0) :
    l * deriv (fun l ↦ (b - w) / (l + b - w)) l = (-((b - w) / (l + b - w))) * (1 - (b - w) / (l + b - w)) := by
  have hder : HasDerivAt (fun l ↦ (b - w) / (l + b - w)) _ l :=
    (hasDerivAt_const _ (b - w)).fun_div (((hasDerivAt_id' _).add_const b).sub_const w) hne
  rw [hder.deriv]
  field_simp
  ring

/-- The derivative of the logarithm of the inferred liquidus slope with respect to the regrown thickness w is 1/w + (1−F_e)/l. -/
theorem deriv_log_slope_wrt_regrown_thickness (l w q b : ℝ) (hl : 0 < l) (hw : 0 < w) (hq : 0 < q) (hb : 0 < b)
    (hne : q * (l + b) * (l + b - w) ≠ 0) (hne1 : l + b - w ≠ 0) :
    deriv (fun w ↦ log (l * w / (q * (l + b) * (l + b - w)))) w = 1 / w + (1 - (b - w) / (l + b - w)) / l := by
  have hder : HasDerivAt (fun w ↦ log (l * w / (q * (l + b) * (l + b - w)))) _ w :=
    (((hasDerivAt_id' _).const_mul l).fun_div (((hasDerivAt_id' _).const_sub (l + b)).const_mul (q * (l + b))) hne).log (by positivity)
  rw [hder.deriv]
  field_simp
  ring

/-- The derivative of the logarithm of the inferred liquidus slope with respect to the melt depth b is −(2−F_p−F_e)/l. -/
theorem deriv_log_slope_wrt_melt_depth (l w q b : ℝ) (hl : 0 < l) (hw : 0 < w) (hq : 0 < q) (hb : 0 < b)
    (hne : q * (l + b) * (l + b - w) ≠ 0) (hne1 : l + b - w ≠ 0) :
    deriv (fun b ↦ log (l * w / (q * (l + b) * (l + b - w)))) b = (-(2 - b / (l + b) - (b - w) / (l + b - w))) / l := by
  have hder : HasDerivAt (fun b ↦ log (l * w / (q * (l + b) * (l + b - w)))) _ b :=
    ((hasDerivAt_const _ (l * w)).fun_div ((((hasDerivAt_id' _).const_add l).const_mul q).fun_mul (((hasDerivAt_id' _).const_add l).sub_const w)) hne).log (by positivity)
  rw [hder.deriv]
  field_simp
  ring

/-- The derivative of the logarithm of the inferred liquidus slope with respect to l, multiplied by l, is −(1−F_p−F_e). -/
theorem log_slope_sensitivity_to_relative_film_mass (l w q b : ℝ) (hl : 0 < l) (hw : 0 < w) (hq : 0 < q) (hb : 0 < b)
    (hne : q * (l + b) * (l + b - w) ≠ 0) (hne1 : l + b - w ≠ 0) :
    l * deriv (fun l ↦ log (l * w / (q * (l + b) * (l + b - w)))) l = -(1 - b / (l + b) - (b - w) / (l + b - w)) := by
  have hder : HasDerivAt (fun l ↦ log (l * w / (q * (l + b) * (l + b - w)))) _ l :=
    (((hasDerivAt_id' _).mul_const w).fun_div ((((hasDerivAt_id' _).add_const b).const_mul q).fun_mul (((hasDerivAt_id' _).add_const b).sub_const w)) hne).log (by positivity)
  rw [hder.deriv]
  field_simp
  ring

/-- For a linear liquidus with F_e = 1−u and F_p = 1−u+z·q, the regrown thickness l·[F_p/(1−F_p) − F_e/(1−F_e)] equals l·z·q/(u(u−z·q)). -/
theorem regrown_thickness_for_linear_liquidus (l q u z : ℝ) (hl : 0 < l) (hq : 0 < q) (hu : 0 < u) (hz : 0 < z) (hne : u - z * q ≠ 0)
    (hne1 : u * (u - z * q) ≠ 0) :
    l * ((1 - u + z * q) / (u - z * q) - (1 - u) / u) = l * z * q / (u * (u - z * q)) := by
  field_simp
  ring

/-- For a linear liquidus with F_e = 1−u and F_p = 1−u+z·q, the temperature interval q divided by the scaled regrown thickness w/l = F_p/(1−F_p) − F_e/(1−F_e) equals u²/z − u·q. -/
theorem temperature_interval_over_scaled_thickness_for_linear_liquidus (q u z : ℝ) (hq : 0 < q) (hu : 0 < u) (hz : 0 < z)
    (hne : (1 - u + z * q) / (u - z * q) - (1 - u) / u ≠ 0) (hne1 : u - z * q ≠ 0) :
    q / ((1 - u + z * q) / (u - z * q) - (1 - u) / u) = u ^ 2 / z - u * q := by
  grind

end RegrownSiliconUnderAnAluminiumFilm
